import Mathlib

/-!
# Doublet gap of three exchange-coupled spins in a linear sweep

Three electrons in a GaAs triple dot, one per dot, are modelled as spins 1/2 with H = J₁ S₁·S₂ + J₂ S₂·S₃. The couplings are J₁ = a(1 − s) and J₂ = b·s, where a and b are positive energies and s is the elapsed fraction of the sweep, running from 0 to 1. The splitting g between the two doublets of total spin 1/2 is taken to obey g² = J₁² − J₁J₂ + J₂², so g = a at the start and g = b at the end. In the theorems, gsq is g², vsq = a² + ab + b² is the coefficient of s² in g², gmsq = 3a²b²/(4·vsq) is the squared minimum gap, and s0s = a(2a + b)/(2·vsq) is the value of s at that minimum. The integral of 1/g³ over the sweep enters the adiabatic error bound.
-/

open Real

namespace DoubletGapOfThreeExchangeCoupled

/-- For s > 0, the squared gap equals the squared minimum gap plus vsq times the square of the distance of s from s0s. -/
theorem gap_squared_eq_min_plus_quadratic (a b s vsq gmsq gsq s0s : ℝ) (ha : 0 < a) (hb : 0 < b) (hs : 0 < s)
    (evsq : vsq = a ^ 2 + a * b + b ^ 2) (egmsq : gmsq = 3 * a ^ 2 * b ^ 2 / (4 * vsq))
    (egsq : gsq = a ^ 2 * (1 - s) ^ 2 - a * b * s * (1 - s) + b ^ 2 * s ^ 2)
    (es0s : s0s = a * (2 * a + b) / (2 * vsq)) :
    gsq = gmsq + vsq * (s - s0s) ^ 2 := by
  subst es0s egsq egmsq evsq
  field_simp
  ring

/-- The expression (s − s0s)/(gmsq·g), taken at s = 1 with g = b minus its value at s = 0 with g = a, equals 2(a + b)/(a²b²). These are the boundary terms for the integral of 1/g³ over the sweep. -/
theorem inverse_gap_cubed_boundary_terms (a b vsq gmsq s0s : ℝ) (ha : 0 < a) (hb : 0 < b) (evsq : vsq = a ^ 2 + a * b + b ^ 2)
    (egmsq : gmsq = 3 * a ^ 2 * b ^ 2 / (4 * vsq)) (es0s : s0s = a * (2 * a + b) / (2 * vsq)) :
    (1 - s0s) / (gmsq * b) + s0s / (gmsq * a) = 2 * (a + b) / (a ^ 2 * b ^ 2) := by
  subst es0s egmsq evsq
  field_simp
  ring

/-- At s = 1/3, nine times the squared gap equals 4a² − 2ab + b². -/
theorem gap_squared_at_one_third (a b : ℝ) (ha : 0 < a) (hb : 0 < b) :
    9 * (a ^ 2 * (1 - 1 / 3) ^ 2 - a * b * (1 / 3) * (1 - 1 / 3) + b ^ 2 * (1 / 3) ^ 2) = 4 * a ^ 2 - 2 * a * b + b ^ 2 := by
  ring

/-- At s = 2/3, nine times the squared gap equals a² − 2ab + 4b². -/
theorem gap_squared_at_two_thirds (a b : ℝ) (ha : 0 < a) (hb : 0 < b) :
    9 * (a ^ 2 * (1 - 2 / 3) ^ 2 - a * b * (2 / 3) * (1 - 2 / 3) + b ^ 2 * (2 / 3) ^ 2) = a ^ 2 - 2 * a * b + 4 * b ^ 2 := by
  ring

end DoubletGapOfThreeExchangeCoupled
